import Mathlib

/-!
# The exchange hole of the uniform electron gas

The unpolarised uniform electron gas is described by the Slater determinant of plane waves filling the Fermi sphere, in Hartree atomic units. kf is the Fermi wavenumber and nk = kf³/(3π²) the electron density. sj0 = j₀(y) = sin y/y and sj1 = j₁(y) = (sin y − y cos y)/y² are spherical Bessel functions of y > 0. At electron separation u, with y = kf·u, the exchange hole density is taken as hole = −(9·nk/2)(j₁(y)/y)². Ctail = 3/(4π²·kf) is the positive coefficient in its oscillation-averaged tail −Ctail/u⁴.

One theorem illustrates a determinant's pair density with two same-spin electrons in a one-dimensional box of unit length: pa and pap are the orbital √2 sin(πx) at positions x and xp, and pb and pbp are the orbital √2 sin(2πx) at those positions.
-/

open Real

namespace TheExchangeHoleOfTheUniform

/-- For y > 0, the derivative of j₀(y) is −j₁(y). -/
theorem deriv_j0_eq_neg_j1 (y sj1 : ℝ) (hy : 0 < y) (esj1 : sj1 = (sin y - y * cos y) / y ^ 2) :
    deriv (fun y ↦ sin y / y) y = -sj1 := by
  subst esj1
  have hder : HasDerivAt (fun y ↦ sin y / y) _ y :=
    (hasDerivAt_id' _).sin.fun_div (hasDerivAt_id' _) (by positivity)
  rw [hder.deriv]
  ring

/-- For y > 0, the derivative of j₁(y) is j₀(y) − 2j₁(y)/y. -/
theorem deriv_j1_eq_j0_sub_two_j1_div_y (y sj0 sj1 : ℝ) (hy : 0 < y) (esj0 : sj0 = sin y / y)
    (esj1 : sj1 = (sin y - y * cos y) / y ^ 2) :
    deriv (fun y ↦ (sin y - y * cos y) / y ^ 2) y = sj0 - 2 * sj1 / y := by
  subst esj1 esj0
  have hder : HasDerivAt (fun y ↦ (sin y - y * cos y) / y ^ 2) _ y :=
    ((hasDerivAt_id' _).sin.fun_sub ((hasDerivAt_id' _).fun_mul (hasDerivAt_id' _).cos)).fun_div ((hasDerivAt_id' _).fun_pow 2) (by positivity)
  rw [hder.deriv]
  field_simp
  ring

/-- For the two box orbitals, the squared determinant of their values at x and xp equals the product of the densities at the two points minus the square of the density matrix between them. -/
theorem two_orbital_pair_density_eq_density_product_sub_density_matrix_sq (x xp pa pap pb pbp : ℝ) (hx : 0 < x) (hxp : 0 < xp) (epa : pa = √2 * sin (π * x))
    (epap : pap = √2 * sin (π * xp)) (epb : pb = √2 * sin (2 * π * x))
    (epbp : pbp = √2 * sin (2 * π * xp)) :
    (pa * pbp - pb * pap) ^ 2 = (pa ^ 2 + pb ^ 2) * (pap ^ 2 + pbp ^ 2) - (pa * pap + pb * pbp) ^ 2 := by
  subst epbp epb epap epa
  ring

/-- The amount of the hole per unit separation, −4πu²·hole, equals kf·(6/π)·j₁(kf·u)². -/
theorem radial_hole_content_eq_j1_sq (u kf nk hole : ℝ) (hu : 0 < u) (hkf : 0 < kf) (enk : nk = kf ^ 3 / (3 * π ^ 2))
    (ehole : hole = (-(9 * nk / 2)) * ((sin (kf * u) - kf * u * cos (kf * u)) / (kf * u) ^ 2 / (kf * u)) ^ 2) :
    (-4) * π * u ^ 2 * hole = kf * (6 / π * ((sin (kf * u) - kf * u * cos (kf * u)) / (kf * u) ^ 2) ^ 2) := by
  subst ehole enk
  field_simp
  ring

/-- For y > 0, the derivative of j₀(y)² + j₁(y)² is −4j₁(y)²/y. -/
theorem deriv_j0_sq_add_j1_sq (y sj1 : ℝ) (hy : 0 < y) (esj1 : sj1 = (sin y - y * cos y) / y ^ 2) :
    deriv (fun y ↦ (sin y / y) ^ 2 + ((sin y - y * cos y) / y ^ 2) ^ 2) y = (-4) * sj1 ^ 2 / y := by
  subst esj1
  have hder : HasDerivAt (fun y ↦ (sin y / y) ^ 2 + ((sin y - y * cos y) / y ^ 2) ^ 2) _ y :=
    (((hasDerivAt_id' _).sin.fun_div (hasDerivAt_id' _) (by positivity)).fun_pow 2).fun_add ((((hasDerivAt_id' _).sin.fun_sub ((hasDerivAt_id' _).fun_mul (hasDerivAt_id' _).cos)).fun_div ((hasDerivAt_id' _).fun_pow 2) (by positivity)).fun_pow 2)
  rw [hder.deriv]
  grind

/-- For y > 0, the derivative of y·(j₀(y)² + j₁(y)²) is j₀(y)² − 3j₁(y)². -/
theorem deriv_y_mul_j0_sq_add_j1_sq (y sj0 sj1 : ℝ) (hy : 0 < y) (esj0 : sj0 = sin y / y)
    (esj1 : sj1 = (sin y - y * cos y) / y ^ 2) :
    deriv (fun y ↦ y * ((sin y / y) ^ 2 + ((sin y - y * cos y) / y ^ 2) ^ 2)) y = sj0 ^ 2 - 3 * sj1 ^ 2 := by
  subst esj1 esj0
  have hder : HasDerivAt (fun y ↦ y * ((sin y / y) ^ 2 + ((sin y - y * cos y) / y ^ 2) ^ 2)) _ y :=
    (hasDerivAt_id' _).fun_mul ((((hasDerivAt_id' _).sin.fun_div (hasDerivAt_id' _) (by positivity)).fun_pow 2).fun_add ((((hasDerivAt_id' _).sin.fun_sub ((hasDerivAt_id' _).fun_mul (hasDerivAt_id' _).cos)).fun_div ((hasDerivAt_id' _).fun_pow 2) (by positivity)).fun_pow 2))
  rw [hder.deriv]
  grind

/-- The coefficient 9·nk/(4·kf⁴) of the averaged tail equals Ctail = 3/(4π²·kf). -/
theorem tail_coefficient_in_terms_of_fermi_wavenumber (kf Ctail nk : ℝ) (hkf : 0 < kf) (eCtail : Ctail = 3 / (4 * π ^ 2 * kf))
    (enk : nk = kf ^ 3 / (3 * π ^ 2)) :
    9 * nk / (4 * kf ^ 4) = Ctail := by
  subst enk eCtail
  field_simp
  ring

/-- The radial integrand of the exchange energy per electron, 2πu·hole, equals −(3·kf/π)·kf·j₁(y)²/y at y = kf·u. -/
theorem radial_exchange_energy_integrand_eq_j1_sq_div_y (u kf nk hole : ℝ) (hu : 0 < u) (hkf : 0 < kf) (enk : nk = kf ^ 3 / (3 * π ^ 2))
    (ehole : hole = (-(9 * nk / 2)) * ((sin (kf * u) - kf * u * cos (kf * u)) / (kf * u) ^ 2 / (kf * u)) ^ 2) :
    2 * π * u * hole = (-(3 * kf / π)) * kf * (((sin (kf * u) - kf * u * cos (kf * u)) / (kf * u) ^ 2) ^ 2 / (kf * u)) := by
  subst ehole enk
  field_simp
  ring

end TheExchangeHoleOfTheUniform
